import Mathlib

/-!
# Heterogeneity bias of the two-scan estimate of defect counts in a resist layer

Two scans of a resist layer find s1 and s2 defects, sm of them on both maps; the total is estimated as s1·s2/sm. Defects are independent and identically distributed; given a defect's capture probabilities, the scans detect it independently, without false counts. u1, u2, u12 are the probabilities of detection by scan 1, scan 2 and both. With detection indicators X₁, X₂, put Z = X₁/u1 + X₂/u2 − X₁X₂/u12. In the derivative theorem, s1, s2, sm instead are rates of change of the per-defect counts with a parameter x.

A defect is a bridge with probability ws, otherwise a shallow residue; their capture probabilities are xb, xr in scan 1 and yb, yr in scan 2. Alternatively, residue thickness t is exponentially distributed with mean t₀, the capture probability is c = 1 − exp(−t/t_c) with thickness scale t_c, and rs = t₀/t_c.
-/

open Real

namespace HeterogeneityBiasOfTheTwoScan

/-- For a mixture of bridges and residues, the covariance of the two scans' capture probabilities, the mean product minus the product of the means, equals ws(1 − ws)(xb − xr)(yb − yr). -/
theorem two_class_capture_covariance (ws xb xr yb yr : ℝ) (hws : 0 < ws) (hxb : 0 < xb) (hxr : 0 < xr) (hyb : 0 < yb)
    (hyr : 0 < yr) :
    ws * xb * yb + (1 - ws) * xr * yr - (ws * xb + (1 - ws) * xr) * (ws * yb + (1 - ws) * yr) = ws * (1 - ws) * (xb - xr) * (yb - yr) := by
  ring

/-- For identical scans of the two classes, the squared mean capture probability divided by its mean square equals 1/(1 + CV²). Here CV² is the variance ws(1 − ws)(xb − xr)² divided by the squared mean. -/
theorem identical_scans_ratio_eq_inv_one_add_cv_sq (ws xb xr : ℝ) (hws : 0 < ws) (hxb : 0 < xb) (hxr : 0 < xr)
    (hne : ws * xb ^ 2 + (1 - ws) * xr ^ 2 ≠ 0)
    (hne1 : 1 + ws * (1 - ws) * (xb - xr) ^ 2 / (ws * xb + (1 - ws) * xr) ^ 2 ≠ 0)
    (hne2 : (ws * xb + (1 - ws) * xr) ^ 2 ≠ 0) :
    (ws * xb + (1 - ws) * xr) ^ 2 / (ws * xb ^ 2 + (1 - ws) * xr ^ 2) = 1 / (1 + ws * (1 - ws) * (xb - xr) ^ 2 / (ws * xb + (1 - ws) * xr) ^ 2) := by
  grind

/-- The estimated total minus the s1 + s2 − sm distinct defects on the maps equals (s1 − sm)(s2 − sm)/sm, the product of the counts seen by only one scan divided by the overlap. -/
theorem estimated_hidden_defects_eq (s1 s2 sm : ℝ) (hs1 : 0 < s1) (hs2 : 0 < s2) (hsm : 0 < sm) :
    s1 * s2 / sm - (s1 + s2 - sm) = (s1 - sm) * (s2 - sm) / sm := by
  field_simp
  ring

/-- Shift the per-defect counts from u1, u2, u12 by x·s1, x·s2, x·sm, with s1, s2, sm positive. The derivative of the estimate with respect to x at x = 0, divided by the unshifted estimate u1·u2/u12, is s1/u1 + s2/u2 − sm/u12. -/
theorem first_order_relative_change_of_estimate (u1 u2 u12 s1 s2 sm : ℝ) (hu1 : 0 < u1) (hu2 : 0 < u2) (hu12 : 0 < u12) (hs1 : 0 < s1)
    (hs2 : 0 < s2) (hsm : 0 < sm) (hne : u12 + 0 * sm ≠ 0) :
    deriv (fun x ↦ (u1 + x * s1) * (u2 + x * s2) / (u12 + x * sm)) 0 / (u1 * u2 / u12) = s1 / u1 + s2 / u2 - sm / u12 := by
  have hder : HasDerivAt (fun x ↦ (u1 + x * s1) * (u2 + x * s2) / (u12 + x * sm)) _ 0 :=
    ((((hasDerivAt_id' _).mul_const s1).const_add u1).fun_mul (((hasDerivAt_id' _).mul_const s2).const_add u2)).fun_div (((hasDerivAt_id' _).mul_const sm).const_add u12) (by positivity)
  rw [hder.deriv]
  field_simp
  ring

/-- The values of Z for a defect seen by both scans, by scan 1 only and by scan 2 only, weighted by u12, u1 − u12 and u2 − u12, sum to 1. This sum is the mean of Z. -/
theorem linearized_contribution_mean_eq_one (u1 u2 u12 : ℝ) (hu1 : 0 < u1) (hu2 : 0 < u2) (hu12 : 0 < u12) :
    u12 * (1 / u1 + 1 / u2 - 1 / u12) + (u1 - u12) / u1 + (u2 - u12) / u2 = 1 := by
  field_simp
  ring

/-- The variance of Z, written as the probability-weighted sum of Z² over the detection outcomes minus 1, equals 1/u12 − 1/u1 − 1/u2 + 2·u12/(u1·u2) − 1. -/
theorem linearized_contribution_variance (u1 u2 u12 : ℝ) (hu1 : 0 < u1) (hu2 : 0 < u2) (hu12 : 0 < u12) :
    u12 * (1 / u1 + 1 / u2 - 1 / u12) ^ 2 + (u1 - u12) / u1 ^ 2 + (u2 - u12) / u2 ^ 2 - 1 = 1 / u12 - 1 / u1 - 1 / u2 + 2 * u12 / (u1 * u2) - 1 := by
  field_simp
  ring

/-- The expression 1 − 2/(1 + rs) + 1/(1 + 2rs) for the mean square capture probability of residues with exponentially distributed thickness equals 2rs²/((1 + rs)(1 + 2rs)). -/
theorem residue_capture_mean_square_simplifies (rs : ℝ) (hrs : 0 < rs) :
    1 - 2 / (1 + rs) + 1 / (1 + 2 * rs) = 2 * rs ^ 2 / ((1 + rs) * (1 + 2 * rs)) := by
  field_simp
  ring

/-- With mean rs/(1 + rs) and mean square 2rs²/((1 + rs)(1 + 2rs)), the residue capture probability has squared coefficient of variation 1/(1 + 2rs). -/
theorem residue_capture_cv_sq (rs : ℝ) (hrs : 0 < rs) :
    2 * rs ^ 2 / ((1 + rs) * (1 + 2 * rs)) / (rs / (1 + rs)) ^ 2 - 1 = 1 / (1 + 2 * rs) := by
  field_simp
  ring

end HeterogeneityBiasOfTheTwoScan
